import Mathlib

/-!
# Fill Level over a Pillar Array in Tone Inversion

In tone inversion, pillars on a substrate are coated with a fill that later carries the inverted pattern. The pillars have vertical sidewalls and equal height ht, and they occupy the area fraction f of the substrate. The fill volume per unit substrate area, counting the area under the pillars, is v, which is a length. The fill settles without voids to a flat surface, whose level before any etching is measured upward from the floor between the pillars. If the pillars protrude from the fill, the level is v/(1 − f); if the fill covers them, it is v + f·ht.
-/

open Real

namespace FillLevelOverAPillarArray

/-- The level expression for protruding pillars minus the one for covered pillars equals f/(1 − f) times the difference between v and (1 − f)·ht, the fill volume per unit substrate area that fits between the pillars up to their tops. -/
theorem protruding_level_sub_covered_level (f v ht : ℝ) (hf : 0 < f) (hv : 0 < v) (hht : 0 < ht) (hne : 1 - f ≠ 0) :
    v / (1 - f) - (v + f * ht) = f / (1 - f) * (v - (1 - f) * ht) := by
  field_simp
  ring

/-- At fixed fill volume per unit substrate area, the derivative of the protruding-pillar level v/(1 − f) with respect to the pillar area fraction f is v/(1 − f)². -/
theorem deriv_protruding_level_wrt_pillar_fraction (f v : ℝ) (hf : 0 < f) (hv : 0 < v) (hne : 1 - f ≠ 0) (hne1 : (1 - f) ^ 2 ≠ 0) :
    deriv (fun f ↦ v / (1 - f)) f = v / (1 - f) ^ 2 := by
  have hder : HasDerivAt (fun f ↦ v / (1 - f)) _ f :=
    (hasDerivAt_const _ v).fun_div ((hasDerivAt_id' _).const_sub 1) hne
  rw [hder.deriv]
  ring

end FillLevelOverAPillarArray
